import Mathlib

/-!
# The Yang–Rice–Zhang propagator from a two-level model

For each momentum and spin, a level c of energy xi is assumed to couple to an auxiliary level f of energy −xi0 through a real matrix element Dl, so H = [[xi, Dl], [Dl, −xi0]]. Energies are measured from the chemical potential, ħ = 1, and w is the frequency. The coherent part of the electron operator is assumed to be √g·c, so the electron propagator is g times the cc element of (w − H)⁻¹, namely g(w + xi0)/((w − xi)(w + xi0) − Dl²).

On a square lattice of unit spacing, with momentum components kx and ky, the model takes xi0 = −2·tt·(cos kx + cos ky) and Dl = (DD/2)(cos kx − cos ky). Here tt is the hopping amplitude and DD is the magnitude of the coupling at (π, 0).
-/

open Real

namespace TheYangRiceZhangPropagatorFrom

/-- For positive Dl and g and nonzero denominators, the two-level propagator g(w + xi0)/((w − xi)(w + xi0) − Dl²) equals the Yang–Rice–Zhang form g/(w − xi − Dl²/(w + xi0)). -/
theorem two_level_propagator_eq_yang_rice_zhang_form (w xi xi0 Dl g : ℝ) (hDl : 0 < Dl) (hg : 0 < g) (hne : (w - xi) * (w + xi0) - Dl ^ 2 ≠ 0)
    (hne1 : w - xi - Dl ^ 2 / (w + xi0) ≠ 0) (hne2 : w + xi0 ≠ 0) :
    g * (w + xi0) / ((w - xi) * (w + xi0) - Dl ^ 2) = g / (w - xi - Dl ^ 2 / (w + xi0)) := by
  field_simp

/-- For positive tt and DD, the Jacobian determinant of the dispersion −2·tt·(cos kx + cos ky) and the coupling (DD/2)(cos kx − cos ky) with respect to (kx, ky) equals 2·tt·DD·sin kx·sin ky. -/
theorem jacobian_of_dispersion_and_coupling (tt DD kx ky : ℝ) (htt : 0 < tt) (hDD : 0 < DD) :
    deriv (fun kx ↦ (-2) * tt * (cos kx + cos ky)) kx * deriv (fun ky ↦ DD / 2 * (cos kx - cos ky)) ky - deriv (fun ky ↦ (-2) * tt * (cos kx + cos ky)) ky * deriv (fun kx ↦ DD / 2 * (cos kx - cos ky)) kx = 2 * tt * DD * sin kx * sin ky := by
  have hder1 : HasDerivAt (fun kx ↦ (-2) * tt * (cos kx + cos ky)) _ kx :=
    ((hasDerivAt_id' _).cos.add_const (cos ky)).const_mul ((-2) * tt)
  have hder2 : HasDerivAt (fun ky ↦ DD / 2 * (cos kx - cos ky)) _ ky :=
    ((hasDerivAt_id' _).cos.const_sub (cos kx)).const_mul (DD / 2)
  have hder3 : HasDerivAt (fun ky ↦ (-2) * tt * (cos kx + cos ky)) _ ky :=
    ((hasDerivAt_id' _).cos.const_add (cos kx)).const_mul ((-2) * tt)
  have hder4 : HasDerivAt (fun kx ↦ DD / 2 * (cos kx - cos ky)) _ kx :=
    ((hasDerivAt_id' _).cos.sub_const (cos ky)).const_mul (DD / 2)
  rw [hder1.deriv, hder2.deriv, hder3.deriv, hder4.deriv]
  ring

end TheYangRiceZhangPropagatorFrom
